import Mathlib

/-!
# Trap occupancy in a pixel with random telegraph noise

A single trap acts on the source follower of a pixel at constant bias. When empty it captures at the constant rate 1/tc, and when filled it emits at the constant rate 1/te, independent of earlier history. The probability u that it is filled at time t therefore obeys du/dt = (1 − u)/tc − u/te.

Here u0 is the occupancy at t = 0, pst = te/(tc + te) is the stationary occupancy, taus = 1/(1/tc + 1/te) is the relaxation time, and usol = pst + (u0 − pst)·exp(−t/taus). In the second theorem w stands for the stationary occupancy. The product w(1 − w) is a factor in the probability that two samples of the pixel find the trap in different states, and so in the weight of each side line in the histogram of their difference.
-/

open Real

namespace TrapOccupancyInAPixelWith

/-- For positive tc, te, t and u0, the occupancy usol = pst + (u0 − pst)·exp(−t/taus) has a time derivative equal to the capture term (1 − usol)/tc minus the emission term usol/te. -/
theorem exponential_relaxation_satisfies_rate_equation (tc te t u0 pst taus usol : ℝ) (htc : 0 < tc) (hte : 0 < te) (ht : 0 < t) (hu0 : 0 < u0)
    (epst : pst = te / (tc + te)) (etaus : taus = 1 / (1 / tc + 1 / te))
    (eusol : usol = pst + (u0 - pst) * exp ((-t) / taus)) :
    deriv (fun t ↦ te / (tc + te) + (u0 - te / (tc + te)) * exp ((-t) / (1 / (1 / tc + 1 / te)))) t = (1 - usol) / tc - usol / te := by
  subst eusol etaus epst
  have hder : HasDerivAt (fun t ↦ te / (tc + te) + (u0 - te / (tc + te)) * exp ((-t) / (1 / (1 / tc + 1 / te)))) _ t :=
    (((hasDerivAt_id' _).fun_neg.div_const (1 / (1 / tc + 1 / te))).exp.const_mul (u0 - te / (tc + te))).const_add (te / (tc + te))
  rw [hder.deriv]
  field_simp
  ring

/-- For a positive occupancy w, the product w(1 − w) of the probabilities of a filled and an empty trap equals 1/4 minus the square of the deviation of w from 1/2. -/
theorem filled_times_empty_probability_eq_quarter_sub_square (w : ℝ) (hw : 0 < w) :
    w * (1 - w) = 1 / 4 - (w - 1 / 2) ^ 2 := by
  ring

end TrapOccupancyInAPixelWith
